import Mathlib

/-!
# Sulphur incorporation in vapour-grown InP

InP grows from indium alkyl, phosphine and carrier gas in a steady, well-stirred cell with volume outflow Qz and deposition area Az. Indium deposits irreversibly (flux kIz × concentration). Dilute sulphur adsorbs (flux kXz × concentration), then desorbs at rate kdz or is buried at rate bz; pz is its burial probability. fIz and fXz are the fractions of the indium and sulphur feeds entering the solid; etaz is the incorporation efficiency.

y1, y2, y3 count sulphur atoms per host molecule in alkyl, phosphine and carrier. Relative to the alkyl flow, the phosphine flow is Rz (V/III ratio) and the phosphine plus carrier flow is Mz. With Nz indium atoms per solid volume, the layer's sulphur concentration is etaz·Nz·(y1 + Rz·y2 + (Mz − Rz)·y3).

In the last theorem, kdz = kapz·Rz and qz = Qz/(kXz·Az), so phosphine contributes (Nz·y2/fIz)·Rz/(1 + qz + qz·kapz·Rz/bz).
-/

open Real

namespace SulphurIncorporationInVapourGrownInp

/-- The buried fraction of the sulphur feed divided by the deposited fraction of the indium feed equals the incorporation efficiency (pz·kXz/kIz)·(Qz + kIz·Az)/(Qz + pz·kXz·Az). -/
theorem efficiency_eq_ratio_of_captured_fractions (Qz Az kXz kIz kdz bz pz etaz fIz fXz : ℝ) (hQz : 0 < Qz) (hAz : 0 < Az) (hkXz : 0 < kXz)
    (hkIz : 0 < kIz) (hkdz : 0 < kdz) (hbz : 0 < bz) (epz : pz = bz / (bz + kdz))
    (eetaz : etaz = pz * kXz / kIz * (Qz + kIz * Az) / (Qz + pz * kXz * Az))
    (efIz : fIz = kIz * Az / (Qz + kIz * Az))
    (efXz : fXz = pz * kXz * Az / (Qz + pz * kXz * Az)) :
    fXz / fIz = etaz := by
  subst efXz efIz eetaz epz
  field_simp

/-- The incorporation efficiency minus one equals pz·kXz − kIz, the net uptake coefficient of sulphur minus the deposition coefficient of indium, multiplied by Qz/(kIz·(Qz + pz·kXz·Az)). -/
theorem efficiency_minus_one_eq (Qz Az kXz kIz kdz bz pz etaz : ℝ) (hQz : 0 < Qz) (hAz : 0 < Az) (hkXz : 0 < kXz)
    (hkIz : 0 < kIz) (hkdz : 0 < kdz) (hbz : 0 < bz) (epz : pz = bz / (bz + kdz))
    (eetaz : etaz = pz * kXz / kIz * (Qz + kIz * Az) / (Qz + pz * kXz * Az)) :
    etaz - 1 = Qz * (pz * kXz - kIz) / (kIz * (Qz + pz * kXz * Az)) := by
  subst eetaz epz
  field_simp
  ring

/-- At fixed Mz, the flow-weighted sum of the sulphur traces of the three streams is a straight line in the V/III ratio Rz, with intercept y1 + Mz·y3 and slope y2 − y3. -/
theorem weighted_trace_affine_in_v_iii_ratio (Rz Mz y1 y2 y3 : ℝ) (hRz : 0 < Rz) (hMz : 0 < Mz) (hy1 : 0 < y1) (hy2 : 0 < y2)
    (hy3 : 0 < y3) :
    y1 + Rz * y2 + (Mz - Rz) * y3 = y1 + Mz * y3 + Rz * (y2 - y3) := by
  ring

/-- With Mz, the outflow, the desorption and burial rates and the other parameters held constant, the derivative of the layer's sulphur concentration with respect to the V/III ratio Rz is etaz·Nz·(y2 − y3). -/
theorem concentration_slope_at_constant_desorption (Qz Az kXz kIz kdz bz Nz Rz Mz y1 y2 y3 pz etaz : ℝ) (hQz : 0 < Qz) (hAz : 0 < Az)
    (hkXz : 0 < kXz) (hkIz : 0 < kIz) (hkdz : 0 < kdz) (hbz : 0 < bz) (hNz : 0 < Nz)
    (hRz : 0 < Rz) (hMz : 0 < Mz) (hy1 : 0 < y1) (hy2 : 0 < y2) (hy3 : 0 < y3)
    (epz : pz = bz / (bz + kdz))
    (eetaz : etaz = pz * kXz / kIz * (Qz + kIz * Az) / (Qz + pz * kXz * Az)) :
    deriv (fun Rz ↦ bz / (bz + kdz) * kXz / kIz * (Qz + kIz * Az) / (Qz + bz / (bz + kdz) * kXz * Az) * Nz * (y1 + Rz * y2 + (Mz - Rz) * y3)) Rz = etaz * Nz * (y2 - y3) := by
  subst eetaz epz
  have hder : HasDerivAt (fun Rz ↦ bz / (bz + kdz) * kXz / kIz * (Qz + kIz * Az) / (Qz + bz / (bz + kdz) * kXz * Az) * Nz * (y1 + Rz * y2 + (Mz - Rz) * y3)) _ Rz :=
    ((((hasDerivAt_id' _).mul_const y2).const_add y1).fun_add (((hasDerivAt_id' _).const_sub Mz).mul_const y3)).const_mul (bz / (bz + kdz) * kXz / kIz * (Qz + kIz * Az) / (Qz + bz / (bz + kdz) * kXz * Az) * Nz)
  rw [hder.deriv]
  ring

/-- For a desorption rate proportional to the V/III ratio, the phosphine contribution to the sulphur concentration, in units of Nz·y2/fIz, falls short of bz/(qz·kapz) by exactly bz·(1 + qz)/(qz·kapz·(1 + qz + qz·kapz·Rz/bz)). -/
theorem phosphine_contribution_gap_for_proportional_desorption (bz Rz kapz qz : ℝ) (hbz : 0 < bz) (hRz : 0 < Rz) (hkapz : 0 < kapz) (hqz : 0 < qz) :
    bz / (qz * kapz) - Rz / (1 + qz + qz * kapz * Rz / bz) = bz * (1 + qz) / (qz * kapz * (1 + qz + qz * kapz * Rz / bz)) := by
  field_simp
  ring

end SulphurIncorporationInVapourGrownInp
